import Mathlib

/-!
# 180° domain walls in a ferroelectric: the profile of a pair and the energy near a side face

In a ferroelectric without applied field, the polarisation P(x) is parallel to the 180° walls and saturates at ±P_s. The energy density is (G/2)(dP/dx)² + (b/4)(P² − P_s²)², with G, b > 0. An isolated wall has the profile P_s tanh(x/dd), which defines the length dd, and the energy sg per area.

For two walls pinned at a finite distance, p = P/P_s is the reduced polarisation in the domain between them, and v < 1 is its maximum there. The squared slope of p with respect to x/dd is (1 − p²)² − (1 − v²)².

For a single wall pinned at distance y from a parallel free side face without surface energy of its own, the interaction energy per area at y much larger than dd is −6 sg exp(−4y/dd) to leading order.
-/

open Real

namespace DomainWallsInAFerroelectricThe

/-- The squared slope of the reduced polarisation between the two walls, (1 − p²)² − (1 − v²)², equals the product (v² − p²)(2 − v² − p²). -/
theorem squared_slope_between_walls_factorises (p v : ℝ) (hp : 0 < p) (hv : 0 < v) :
    (1 - p ^ 2) ^ 2 - (1 - v ^ 2) ^ 2 = (v ^ 2 - p ^ 2) * (2 - v ^ 2 - p ^ 2) := by
  ring

/-- The derivative of the leading-order interaction energy −6 sg exp(−4y/dd) with respect to the distance y between wall and face is (24 sg/dd) exp(−4y/dd). -/
theorem deriv_face_interaction_energy (y sg dd : ℝ) (hy : 0 < y) (hsg : 0 < sg) (hdd : 0 < dd) :
    deriv (fun y ↦ (-6) * sg * exp ((-4) * y / dd)) y = 24 * sg / dd * exp ((-4) * y / dd) := by
  have hder : HasDerivAt (fun y ↦ (-6) * sg * exp ((-4) * y / dd)) _ y :=
    (((hasDerivAt_id' _).const_mul (-4)).div_const dd).exp.const_mul ((-6) * sg)
  rw [hder.deriv]
  ring

end DomainWallsInAFerroelectricThe
